import Mathlib

/-!
# HF etching of oxide in a trench through an oxide/nitride stack

Dilute HF diffuses, with diffusion coefficient D, into a trench of width w and depth H cut through an oxide/nitride stack. The depth coordinate z runs from the mouth (z = 0) to the floor (z = H). Oxide fills the fraction f of both walls and consumes HF at the rate k·c per unit area, where k is the surface rate constant and c(z) the HF concentration, assumed steady and uniform across the width. Nitride and floor are inert, and the mouth concentration is c0. Averaging over the layers gives D·w·c″ = 2·f·k·c, or c″ = (P/H)²·c with P² = 2·f·k·H²/(D·w). For n layer pairs with oxide layer thickness a and nitride layer thickness b, f = a/(a + b) and H = n·(a + b). All parameters are positive real numbers.
-/

open Real

namespace HfEtchingOfOxideInA

/-- The concentration profile c(z) = c0·cosh[P·(1 − z/H)]/cosh P, with P = √(2·f·k·H²/(D·w)), has zero derivative with respect to z at z = H. It thus meets the no-flux condition at the inert floor. -/
theorem concentration_gradient_vanishes_at_floor (H w k f D c0 : ℝ) (hH : 0 < H) (hw : 0 < w) (hk : 0 < k) (hf : 0 < f) (hD : 0 < D)
    (hc0 : 0 < c0) :
    deriv (fun z ↦ c0 * cosh (√(2 * f * k * H ^ 2 / (D * w)) * (1 - z / H)) / cosh (√(2 * f * k * H ^ 2 / (D * w)))) H = 0 := by
  have hder : HasDerivAt (fun z ↦ c0 * cosh (√(2 * f * k * H ^ 2 / (D * w)) * (1 - z / H)) / cosh (√(2 * f * k * H ^ 2 / (D * w)))) _ H :=
    (((((hasDerivAt_id' _).div_const H).const_sub 1).const_mul (√(2 * f * k * H ^ 2 / (D * w)))).cosh.const_mul c0).div_const (cosh (√(2 * f * k * H ^ 2 / (D * w))))
  rw [hder.deriv]
  simp only [Real.sinh_eq, Real.cosh_eq, Real.tanh_eq_sinh_div_cosh]
  field_simp
  ring

/-- With oxide fraction f = a/(a + b) and depth H = n·(a + b), the parameter P² = 2·f·k·H²/(D·w) equals 2·k·n²·a·(a + b)/(D·w). -/
theorem p_squared_in_terms_of_layer_thicknesses (w k D a b n : ℝ) (hw : 0 < w) (hk : 0 < k) (hD : 0 < D) (ha : 0 < a) (hb : 0 < b)
    (hn : 0 < n) :
    2 * (a / (a + b)) * k * (n * (a + b)) ^ 2 / (D * w) = 2 * k * n ^ 2 * a * (a + b) / (D * w) := by
  field_simp

end HfEtchingOfOxideInA
